import Mathlib

/-!
# Loss-function peak at a zero of the real part of the permittivity

A solid has the relative permittivity ε = ε₁ + iε₂, and its loss function is Im(−1/ε) = ε₂/(ε₁² + ε₂²). At the angular frequency wL > 0 the real part ε₁ passes through zero with the slope a = dε₁/dω > 0, and the imaginary part has the small value b = ε₂(wL) > 0. Near wL, with x = ω − wL, ε₁ is taken as a·x and ε₂ as b, so the loss function becomes the Lorentzian b/(a²x² + b²) with the height 1/b. Its area between x = −d and x = d is (2/a)·arctan(a·d/b).

For a free Drude metal with the collision rate gam, ε₁ = 1 − ωₚ²/(w² + gam²) at the angular frequency w. Since ε₁ vanishes at wL, the squared plasma frequency ωₚ² is written as wL² + gam².
-/

open Real

namespace LossFunctionPeakAtAZero

/-- At the distance b/a from the zero of ε₁, the Lorentzian loss function equals 1/(2b), half its peak height. -/
theorem lorentzian_at_half_width_eq_half_height (a b : ℝ) (ha : 0 < a) (hb : 0 < b) :
    b / (a ^ 2 * (b / a) ^ 2 + b ^ 2) = 1 / (2 * b) := by
  field_simp
  ring

/-- The derivative of the area formula (2/a)·arctan(a·d/b) with respect to the half-width d of the window is twice the Lorentzian loss function at x = d. -/
theorem deriv_peak_area_eq_twice_lorentzian (a b d : ℝ) (ha : 0 < a) (hb : 0 < b) (hd : 0 < d) :
    deriv (fun d ↦ 2 / a * arctan (a * d / b)) d = 2 * b / (a ^ 2 * d ^ 2 + b ^ 2) := by
  have hder : HasDerivAt (fun d ↦ 2 / a * arctan (a * d / b)) _ d :=
    (((hasDerivAt_id' _).const_mul a).div_const b).arctan.const_mul (2 / a)
  rw [hder.deriv]
  field_simp
  ring

/-- For the free Drude metal, the derivative of ε₁ with respect to the angular frequency, taken at the zero wL of ε₁, is 2·wL/(wL² + gam²). -/
theorem drude_slope_at_zero_of_real_permittivity (wL gam : ℝ) (hwL : 0 < wL) (hgam : 0 < gam) :
    deriv (fun w ↦ 1 - (wL ^ 2 + gam ^ 2) / (w ^ 2 + gam ^ 2)) wL = 2 * wL / (wL ^ 2 + gam ^ 2) := by
  have hder : HasDerivAt (fun w ↦ 1 - (wL ^ 2 + gam ^ 2) / (w ^ 2 + gam ^ 2)) _ wL :=
    ((hasDerivAt_const _ (wL ^ 2 + gam ^ 2)).fun_div (((hasDerivAt_id' _).fun_pow 2).add_const (gam ^ 2)) (by positivity)).const_sub 1
  rw [hder.deriv]
  field_simp
  ring

end LossFunctionPeakAtAZero
